import Mathlib

/-!
# Algebraic and calculus steps for the double-layer barrier between a sphere and a plate at constant potentials

A sphere and a plate in a 1:1 electrolyte are held at constant positive potentials p1 (sphere) and p2 (plate), measured from the bulk liquid. Screening is linear, ∇²ψ = k²ψ, where k is the inverse Debye length. The sphere's radius is much larger than 1/k, so the gap is treated locally as two parallel planes a distance g apart. With z the height above the plate, the potential between them is ψ(z) = (p1 sinh(kz) + p2 sinh(k(g − z)))/sinh(kg).

The symbol s stands for 2·p1·p2/(p1² + p2²), and x for exp(−kD), where D is the distance of closest approach. The work needed to bring the sphere in from infinity is proportional to the integral of (s − x)/(1 − x²) over x, from 0 to its final value. The theorems verify individual steps in calculating this work and its maximum, the barrier.
-/

open Real

namespace AlgebraicAndCalculusStepsForThe

/-- For positive potentials p1 and p2, with s = 2·p1·p2/(p1² + p2²), the product (p1² + p2²)(1 + s) equals the square of their sum, (p1 + p2)². -/
theorem sum_sq_mul_one_add_s_eq_sq_sum_of_potentials (p1 p2 : ℝ) (hp1 : 0 < p1) (hp2 : 0 < p2) :
    (p1 ^ 2 + p2 ^ 2) * (1 + 2 * p1 * p2 / (p1 ^ 2 + p2 ^ 2)) = (p1 + p2) ^ 2 := by
  field_simp
  ring

/-- For positive potentials p1 and p2, with s = 2·p1·p2/(p1² + p2²), the product (p1² + p2²)(1 − s) equals the square of their difference, (p1 − p2)². -/
theorem sum_sq_mul_one_sub_s_eq_sq_difference_of_potentials (p1 p2 : ℝ) (hp1 : 0 < p1) (hp2 : 0 < p2) :
    (p1 ^ 2 + p2 ^ 2) * (1 - 2 * p1 * p2 / (p1 ^ 2 + p2 ^ 2)) = (p1 - p2) ^ 2 := by
  field_simp
  ring

/-- In a planar gap of width g, the derivative with respect to z of the potential profile ψ(z) at the plate, z = 0, is k(p1 − p2 cosh(kg))/sinh(kg). -/
theorem potential_slope_at_plate (g k p1 p2 : ℝ) (hg : 0 < g) (hk : 0 < k) (hp1 : 0 < p1) (hp2 : 0 < p2) :
    deriv (fun z ↦ (p1 * sinh (k * z) + p2 * sinh (k * (g - z))) / sinh (k * g)) 0 = k * (p1 - p2 * cosh (k * g)) / sinh (k * g) := by
  have hder : HasDerivAt (fun z ↦ (p1 * sinh (k * z) + p2 * sinh (k * (g - z))) / sinh (k * g)) _ 0 :=
    ((((hasDerivAt_id' _).const_mul k).sinh.const_mul p1).fun_add ((((hasDerivAt_id' _).const_sub g).const_mul k).sinh.const_mul p2)).div_const (sinh (k * g))
  rw [hder.deriv]
  simp
  ring

/-- For positive s and positive x ≠ 1, the integrand of the work, (s − x)/(1 − x²), equals half the difference of the partial fractions (1 + s)/(1 + x) and (1 − s)/(1 − x). -/
theorem work_integrand_partial_fractions (x s : ℝ) (hx : 0 < x) (hs : 0 < s) (hne : 1 - x ^ 2 ≠ 0) (hne1 : 1 - x ≠ 0) :
    (s - x) / (1 - x ^ 2) = ((1 + s) / (1 + x) - (1 - s) / (1 - x)) / 2 := by
  field_simp
  ring

end AlgebraicAndCalculusStepsForThe
